import Mathlib

/-!
# The high-low-high constraint in a line of q-level cells

Each cell of a line holds one of q levels, 0 to q − 1, and no three consecutive cells may hold q − 1, 0, q − 1. Admissible words are sorted into three classes: those ending in q − 1, those ending in q − 1, 0, and all others. The transfer matrix counts the permitted ways to append one level, from class to class. Its characteristic polynomial is z³ − qz² + z − (q − 1), with z a positive real variable here. The real root of this polynomial is the growth factor per cell of the number of admissible words in long lines. Q stands for z + 1/(z² + 1), the number of levels for which z is that growth factor.
-/

open Real

namespace TheHighLowHighConstraintIn

/-- The characteristic polynomial of the transfer matrix for q levels, taken at z, equals z² + 1 times the difference Q − q. -/
theorem characteristic_polynomial_eq_factor_mul_level_difference (q z Q : ℝ) (hq : 0 < q) (hz : 0 < z) (eQ : Q = z + 1 / (z ^ 2 + 1)) :
    z ^ 3 - q * z ^ 2 + z - (q - 1) = (z ^ 2 + 1) * (Q - q) := by
  subst eQ
  field_simp
  ring

/-- The expression (Q − 1)/z, which is the right eigenvector component for words ending in high, 0 (relative to the class of all other words), equals (z² − z + 1)/(z² + 1). This writes the component in terms of the growth factor z alone. -/
theorem eigenvector_component_high_zero_in_growth_factor (z Q : ℝ) (hz : 0 < z) (eQ : Q = z + 1 / (z ^ 2 + 1)) :
    (Q - 1) / z = (z ^ 2 - z + 1) / (z ^ 2 + 1) := by
  subst eQ
  field_simp
  ring

end TheHighLowHighConstraintIn
